import Mathlib

/-!
# Energy of the Sarma state relative to the BCS and normal states

A superconducting film at zero temperature and weak coupling feels an in-plane field B through the Zeeman energy h = μ_B·B alone. Δ₀ is the BCS gap and N(0) the constant density of states per spin and volume. Energies are grand potentials per volume in units of N(0)Δ₀², counted from the zero-field normal state. hz is h/Δ₀, and pp is the polarisation n↑ − n↓ in units of N(0)Δ₀.

The following energies are taken as given. The BCS state has −1/2 and the normal state −hz². The Sarma state, a third solution of the gap equation for 1/2 < hz < 1, has FSar = hz² − 2·hz + 1/2. The best BCS-type trial state at fixed polarisation has −1/2 + pp − pp²/4 for pp ≤ 1 (paired) and pp²/4 for pp ≥ 1 (unpaired), to which the field adds −hz·pp. The theorems are algebraic identities between these expressions.
-/

open Real

namespace EnergyOfTheSarmaStateRelative

/-- The Sarma energy FSar minus the BCS energy −1/2 equals (1 − hz)². -/
theorem sarma_minus_bcs_energy_eq_square (hz FSar : ℝ) (hhz : 0 < hz) (eFSar : FSar = hz ^ 2 - 2 * hz + 1 / 2) :
    FSar + 1 / 2 = (1 - hz) ^ 2 := by
  subst eFSar
  ring

/-- The Sarma energy FSar minus the normal-state energy −hz² equals 2(hz − 1/2)². -/
theorem sarma_minus_normal_energy_eq_twice_square (hz FSar : ℝ) (hhz : 0 < hz) (eFSar : FSar = hz ^ 2 - 2 * hz + 1 / 2) :
    FSar + hz ^ 2 = 2 * (hz - 1 / 2) ^ 2 := by
  subst eFSar
  ring

/-- The energy expression of the paired trial state, Zeeman term included, is a downward parabola in the polarisation pp. Its vertex lies at pp = 2(1 − hz) and has the Sarma energy FSar. -/
theorem paired_energy_eq_downward_parabola (hz pp FSar : ℝ) (hhz : 0 < hz) (hpp : 0 < pp) (eFSar : FSar = hz ^ 2 - 2 * hz + 1 / 2) :
    (-1) / 2 + pp - pp ^ 2 / 4 - hz * pp = FSar - (pp - 2 * (1 - hz)) ^ 2 / 4 := by
  subst eFSar
  ring

/-- The energy expression of the unpaired trial state, Zeeman term included, is an upward parabola in the polarisation pp. Its vertex lies at pp = 2·hz and has the normal-state energy −hz². -/
theorem unpaired_energy_eq_upward_parabola (hz pp : ℝ) (hhz : 0 < hz) (hpp : 0 < pp) :
    pp ^ 2 / 4 - hz * pp = (-hz ^ 2) + (pp - 2 * hz) ^ 2 / 4 := by
  ring

end EnergyOfTheSarmaStateRelative
